import Mathlib

/-!
# Pressure of a sealed cavity with gas uptake and release

A rigid cavity is sealed with gas at pressure P1 and absolute temperature Tc. Afterwards some of the enclosed gas, the fill, is lost, and other molecules are released into the cavity. The final pressure is read at absolute temperature Ta. The gas is ideal and has a uniform temperature at sealing and at reading. The final pressure is taken as the sum of a fill term and a release term.

y1 is the fraction of the fill molecules missing at the end, and s1 is the number of released molecules present in the gas at the end per footprint area. k1 is the Boltzmann constant. d1 and d2 are the depths of two cavities, each the volume divided by the footprint area, and PA and PB are their respective final pressures. c1 is the number of fill molecules lost per footprint area.
-/

open Real

namespace PressureOfASealedCavityWith

/-- For two cavities of different depths with the same sealing conditions, reading temperature, lost fill fraction and release per footprint area, the difference of the final pressures divided by k1·Ta·(1/d1 − 1/d2) equals the release s1. -/
theorem released_molecules_per_area_from_two_pressures (P1 Ta Tc y1 s1 k1 d1 d2 PA PB : ℝ) (hP1 : 0 < P1) (hTa : 0 < Ta) (hTc : 0 < Tc)
    (hy1 : 0 < y1) (hs1 : 0 < s1) (hk1 : 0 < k1) (hd1 : 0 < d1) (hd2 : 0 < d2)
    (hne : k1 * Ta * (1 / d1 - 1 / d2) ≠ 0)
    (ePA : PA = (1 - y1) * P1 * Ta / Tc + s1 * k1 * Ta / d1)
    (ePB : PB = (1 - y1) * P1 * Ta / Tc + s1 * k1 * Ta / d2) :
    (PA - PB) / (k1 * Ta * (1 / d1 - 1 / d2)) = s1 := by
  subst ePB ePA
  grind

/-- For two such cavities, the difference of the products of depth and final pressure, divided by the difference of the depths and multiplied by Tc/(P1·Ta), equals the remaining fraction of the fill, 1 − y1. -/
theorem remaining_fill_fraction_from_two_pressures (P1 Ta Tc y1 s1 k1 d1 d2 PA PB : ℝ) (hP1 : 0 < P1) (hTa : 0 < Ta) (hTc : 0 < Tc)
    (hy1 : 0 < y1) (hs1 : 0 < s1) (hk1 : 0 < k1) (hd1 : 0 < d1) (hd2 : 0 < d2)
    (hne : d1 - d2 ≠ 0) (ePA : PA = (1 - y1) * P1 * Ta / Tc + s1 * k1 * Ta / d1)
    (ePB : PB = (1 - y1) * P1 * Ta / Tc + s1 * k1 * Ta / d2) :
    Tc / (P1 * Ta) * (d1 * PA - d2 * PB) / (d1 - d2) = 1 - y1 := by
  subst ePB ePA
  field_simp
  ring

/-- If the lost fraction of the fill is c1·k1·Tc/(P1·d1), corresponding to c1 lost molecules per footprint area, the sum of the fill and release terms equals P1·Ta/Tc + (s1 − c1)·k1·Ta/d1. -/
theorem final_pressure_with_fill_loss_per_area (P1 Ta Tc s1 k1 d1 c1 : ℝ) (hP1 : 0 < P1) (hTa : 0 < Ta) (hTc : 0 < Tc) (hs1 : 0 < s1)
    (hk1 : 0 < k1) (hd1 : 0 < d1) (hc1 : 0 < c1) :
    (1 - c1 * k1 * Tc / (P1 * d1)) * P1 * Ta / Tc + s1 * k1 * Ta / d1 = P1 * Ta / Tc + (s1 - c1) * k1 * Ta / d1 := by
  field_simp
  ring

end PressureOfASealedCavityWith
